import Mathlib

/-!
# Algebraic steps toward Berman's formula for molecular flow through a tube

Molecules flow steadily, without mutual collisions, from a Maxwellian gas at rest through a circular tube. The wall re-emits all by the cosine law; nothing returns through the exit. In tube radii, x is the length, z the axial position and sd an axial distance; rs=√(sd²+4), qx=√(x²+4).

F(s) is the fraction of entering molecules reaching distance s without touching the wall; Fx=F(x). Hx and H2x are F integrated once and twice from 0, evaluated at x. G=−½dF/ds is the direct wall flux per entering flux. Clausing's equation for the wall flux ψ is Aψ=G, where A is the identity minus wall-to-wall exchange.

With the linear trial function φ=x/2−z and g=½[G(z)−G(x−z)], bx and Mx are the closed forms of ∫₀ˣ gφ dz and ∫₀ˣ φAφ dz. WBx is Berman's formula, a variational upper bound on the transmitted fraction.
-/

open Real

namespace AlgebraicStepsTowardBermanSFormula

/-- For a positive axial distance sd, the squares of sd² + 2 and sd·rs differ by exactly 4. These are the two terms in the numerator of the direct wall flux G(sd) = (sd² + 2 − sd·rs)/(2rs). -/
theorem direct_wall_flux_difference_of_squares_eq_four (sd rs : ℝ) (hsd : 0 < sd) (ers : rs = √(sd ^ 2 + 4)) :
    (sd ^ 2 + 2) ^ 2 - sd ^ 2 * rs ^ 2 = 4 := by
  subst ers
  rw [Real.sq_sqrt (by positivity)]
  ring

/-- For a tube of length x > 0, the expression x(1 + Fx)/4 − Hx/2 for the source term of the linear trial function equals the closed form bx = [(8 − x²)qx + x³ − 16]/24. -/
theorem linear_trial_source_term_closed_form (x Fx Hx qx bx : ℝ) (hx : 0 < x) (eFx : Fx = 1 + x ^ 2 / 2 - x * √(x ^ 2 + 4) / 2)
    (eHx : Hx = x + x ^ 3 / 6 - ((√(x ^ 2 + 4)) ^ 3 - 8) / 6) (eqx : qx = √(x ^ 2 + 4))
    (ebx : bx = ((8 - x ^ 2) * qx + x ^ 3 - 16) / 24) :
    x * (1 + Fx) / 4 - Hx / 2 = bx := by
  subst ebx eqx eHx eFx
  grind

/-- For a tube of length x > 0, the expression x·bx − x·Hx/2 + H2x for the quadratic term of the linear trial function equals the closed form Mx = x·qx/4 − ln((x + qx)/2). -/
theorem linear_trial_quadratic_term_closed_form (x H2x Hx qx Mx bx : ℝ) (hx : 0 < x)
    (eH2x : H2x = 4 * x / 3 + x ^ 2 / 2 + x ^ 4 / 24 - x * √(x ^ 2 + 4) * (x ^ 2 + 10) / 24 - log ((x + √(x ^ 2 + 4)) / 2))
    (eHx : Hx = x + x ^ 3 / 6 - ((√(x ^ 2 + 4)) ^ 3 - 8) / 6) (eqx : qx = √(x ^ 2 + 4))
    (eMx : Mx = x * qx / 4 - log ((x + qx) / 2))
    (ebx : bx = ((8 - x ^ 2) * qx + x ^ 3 - 16) / 24) :
    x * bx - x * Hx / 2 + H2x = Mx := by
  subst ebx eMx eqx eHx eH2x
  grind

/-- For a tube of length x > 0, the linear-trial estimate of the transmission, (1 + Fx)/2 − 2bx²/Mx, equals Berman's formula WBx, provided Mx and the denominator in that formula are nonzero. -/
theorem linear_trial_estimate_eq_berman_formula (x Fx qx Mx WBx bx : ℝ) (hx : 0 < x) (hne : 72 * x * qx - 288 * log ((x + qx) / 2) ≠ 0)
    (hne1 : Mx ≠ 0) (eFx : Fx = 1 + x ^ 2 / 2 - x * √(x ^ 2 + 4) / 2)
    (eqx : qx = √(x ^ 2 + 4)) (eMx : Mx = x * qx / 4 - log ((x + qx) / 2))
    (eWBx : WBx = 1 + x ^ 2 / 4 - x * qx / 4 - ((8 - x ^ 2) * qx + x ^ 3 - 16) ^ 2 / (72 * x * qx - 288 * log ((x + qx) / 2)))
    (ebx : bx = ((8 - x ^ 2) * qx + x ^ 3 - 16) / 24) :
    (1 + Fx) / 2 - 2 * bx ^ 2 / Mx = WBx := by
  subst ebx eWBx eMx eqx eFx
  grind

end AlgebraicStepsTowardBermanSFormula
